import Mathlib

/-!
# Entropy, enthalpy and interval joining for a Gibbs energy polynomial

The molar Gibbs energy of a substance at a constant pressure of 1 bar, minus the constant reference enthalpy H_SER of its elements, is modelled as ga + gb·t + gc·t·ln t + gd·t² + ge1·t³ + gf/t. Here t > 0 is the temperature in kelvins, as a pure number, and Gs is the value of this expression at t. The entropy is minus the temperature derivative of the Gibbs energy, and the enthalpy is the Gibbs energy plus temperature times entropy.

Where two temperature intervals with different coefficients meet, t0 > 0 is the joining temperature. In the theorems with t0, the symbols gc, gd, ge1 and gf mean the changes of these coefficients, new minus old. The corresponding changes of ga and gb are ja and jb, given by the formulas that follow from equal enthalpy and entropy on both sides.
-/

open Real

namespace EntropyEnthalpyAndIntervalJoiningFor

/-- The entropy, as minus the temperature derivative of the Gibbs energy polynomial, is −gb − gc − gc·ln t − 2·gd·t − 3·ge1·t² + gf/t². -/
theorem entropy_from_gibbs_polynomial (t ga gb gc gd ge1 gf : ℝ) (ht : 0 < t) :
    -deriv (fun t ↦ ga + gb * t + gc * t * log t + gd * t ^ 2 + ge1 * t ^ 3 + gf / t) t = (-gb) - gc - gc * log t - 2 * gd * t - 3 * ge1 * t ^ 2 + gf / t ^ 2 := by
  have hder : HasDerivAt (fun t ↦ ga + gb * t + gc * t * log t + gd * t ^ 2 + ge1 * t ^ 3 + gf / t) _ t :=
    ((((((hasDerivAt_id' _).const_mul gb).const_add ga).fun_add (((hasDerivAt_id' _).const_mul gc).fun_mul ((hasDerivAt_id' _).log (by positivity)))).fun_add (((hasDerivAt_id' _).fun_pow 2).const_mul gd)).fun_add (((hasDerivAt_id' _).fun_pow 3).const_mul ge1)).fun_add ((hasDerivAt_const _ gf).fun_div (hasDerivAt_id' _) (by positivity))
  rw [hder.deriv]
  field_simp
  ring

/-- The enthalpy relative to H_SER, as the Gibbs energy minus t times its temperature derivative, is ga − gc·t − gd·t² − 2·ge1·t³ + 2·gf/t. -/
theorem enthalpy_from_gibbs_polynomial (t ga gb gc gd ge1 gf Gs : ℝ) (ht : 0 < t)
    (eGs : Gs = ga + gb * t + gc * t * log t + gd * t ^ 2 + ge1 * t ^ 3 + gf / t) :
    Gs - t * deriv (fun t ↦ ga + gb * t + gc * t * log t + gd * t ^ 2 + ge1 * t ^ 3 + gf / t) t = ga - gc * t - gd * t ^ 2 - 2 * ge1 * t ^ 3 + 2 * gf / t := by
  subst eGs
  have hder : HasDerivAt (fun t ↦ ga + gb * t + gc * t * log t + gd * t ^ 2 + ge1 * t ^ 3 + gf / t) _ t :=
    ((((((hasDerivAt_id' _).const_mul gb).const_add ga).fun_add (((hasDerivAt_id' _).const_mul gc).fun_mul ((hasDerivAt_id' _).log (by positivity)))).fun_add (((hasDerivAt_id' _).fun_pow 2).const_mul gd)).fun_add (((hasDerivAt_id' _).fun_pow 3).const_mul ge1)).fun_add ((hasDerivAt_const _ gf).fun_div (hasDerivAt_id' _) (by positivity))
  rw [hder.deriv]
  field_simp
  ring

/-- With the given ja and jb, the changes of all coefficients together leave the Gibbs energy at t0 unchanged, so it has the same value on both sides of the joint. -/
theorem gibbs_energy_continuous_at_joint (t0 gc gd ge1 gf ja jb : ℝ) (ht0 : 0 < t0)
    (eja : ja = gc * t0 + gd * t0 ^ 2 + 2 * ge1 * t0 ^ 3 - 2 * gf / t0)
    (ejb : jb = (-gc) * (1 + log t0) - 2 * gd * t0 - 3 * ge1 * t0 ^ 2 + gf / t0 ^ 2) :
    ja + jb * t0 = -(gc * t0 * log t0 + gd * t0 ^ 2 + ge1 * t0 ^ 3 + gf / t0) := by
  subst ejb eja
  field_simp
  ring

/-- The given jb cancels the change that the other coefficients make in the temperature derivative of the Gibbs energy at t0, so the entropy is the same on both sides of the joint. -/
theorem entropy_continuous_at_joint (t0 gc gd ge1 gf jb : ℝ) (ht0 : 0 < t0)
    (ejb : jb = (-gc) * (1 + log t0) - 2 * gd * t0 - 3 * ge1 * t0 ^ 2 + gf / t0 ^ 2) :
    jb = -deriv (fun t ↦ gc * t * log t + gd * t ^ 2 + ge1 * t ^ 3 + gf / t) t0 := by
  subst ejb
  have hder : HasDerivAt (fun t ↦ gc * t * log t + gd * t ^ 2 + ge1 * t ^ 3 + gf / t) _ t0 :=
    (((((hasDerivAt_id' _).const_mul gc).fun_mul ((hasDerivAt_id' _).log (by positivity))).fun_add (((hasDerivAt_id' _).fun_pow 2).const_mul gd)).fun_add (((hasDerivAt_id' _).fun_pow 3).const_mul ge1)).fun_add ((hasDerivAt_const _ gf).fun_div (hasDerivAt_id' _) (by positivity))
  rw [hder.deriv]
  field_simp
  ring

end EntropyEnthalpyAndIntervalJoiningFor
